import Mathlib

/-!
# Holding current of a thyristor with two shunt resistances

A thyristor is modelled as a pnp and an npn transistor that feed each other's bases, with a shunt resistance between base and emitter terminal of each. The forward current gains (collector current over base current) are constant: bn for the npn, bp for the pnp. A conducting emitter junction has a fixed voltage, so the shunt currents are fixed as well: js flows through the npn's shunt from substrate to cathode, jw through the pnp's shunt from anode to n-well. Leakage and avalanche multiplication are neglected.

The holding current IHs is the smallest positive anode current of a steady conducting state with the anode at or above the cathode potential. For bn·bp > 1 the model gives IHs = (bn·(bp + 1)·js + bp·(bn + 1)·jw)/DD, where DD = bn·bp − 1.
-/

open Real

namespace HoldingCurrentOfAThyristorWith

/-- The holding current is the sum of the two shunt currents plus the term ((bn + 1)·js + (bp + 1)·jw)/(bn·bp − 1). -/
theorem holding_current_eq_shunt_currents_add_remainder (bn bp js jw DD IHs : ℝ) (hbn : 0 < bn) (hbp : 0 < bp) (hjs : 0 < js) (hjw : 0 < jw)
    (hne : DD ≠ 0) (eDD : DD = bn * bp - 1)
    (eIHs : IHs = (bn * (bp + 1) * js + bp * (bn + 1) * jw) / DD) :
    js + jw + ((bn + 1) * js + (bp + 1) * jw) / DD = IHs := by
  subst eIHs eDD
  field_simp
  ring

/-- The derivative of the holding current with respect to the npn gain bn, at fixed pnp gain and fixed shunt currents, is −(bp + 1)·(js + bp·jw)/(bn·bp − 1)². -/
theorem deriv_holding_current_wrt_npn_gain (bn bp js jw DD : ℝ) (hbn : 0 < bn) (hbp : 0 < bp) (hjs : 0 < js) (hjw : 0 < jw)
    (hne : bn * bp - 1 ≠ 0) (hne1 : DD ^ 2 ≠ 0) (eDD : DD = bn * bp - 1) :
    deriv (fun bn ↦ (bn * (bp + 1) * js + bp * (bn + 1) * jw) / (bn * bp - 1)) bn = (-(bp + 1)) * (js + bp * jw) / DD ^ 2 := by
  subst eDD
  have hder : HasDerivAt (fun bn ↦ (bn * (bp + 1) * js + bp * (bn + 1) * jw) / (bn * bp - 1)) _ bn :=
    ((((hasDerivAt_id' _).mul_const (bp + 1)).mul_const js).fun_add ((((hasDerivAt_id' _).add_const 1).const_mul bp).mul_const jw)).fun_div (((hasDerivAt_id' _).mul_const bp).sub_const 1) hne
  rw [hder.deriv]
  ring

end HoldingCurrentOfAThyristorWith
